import Mathlib

/-!
# Midpoint error of a half-capacitance dummy cell

Two bitlines, each of capacitance Cb, are precharged to the supply voltage V. One is connected to a storage cell of capacitance Cs holding V (a one) or 0 (a zero), the other to an empty dummy cell that sets the reference level. The dummy has capacitance Cs/2, except in the last theorem, where it is chosen differently. Capacitances are independent of voltage, charge sharing is complete, and leakage, coupling and switch charge are neglected. The midpoint error is the midpoint of the two data levels minus the reference level. The symbol x is the capacitance ratio Cs/Cb, and f is the midpoint error divided by V, as a function of x. For small x, the leading law for f is x²/4, and with its first correction it is (x²/4)(1 − 3x/2).
-/

open Real

namespace MidpointErrorOfAHalfCapacitance

/-- The midpoint of the two data levels minus the reference level of the half-capacitance dummy equals V·Cs² / (4(Cb + Cs)(Cb + Cs/2)). -/
theorem midpoint_sub_reference_eq_error (Cs Cb V : ℝ) (hCs : 0 < Cs) (hCb : 0 < Cb) (hV : 0 < V) :
    (V + V * Cb / (Cb + Cs)) / 2 - V * Cb / (Cb + Cs / 2) = V * Cs ^ 2 / (4 * (Cb + Cs) * (Cb + Cs / 2)) := by
  field_simp
  ring

/-- The midpoint error relative to V at the capacitance ratio 2/x equals 2/x² times its value at the ratio x. -/
theorem error_at_two_div_ratio (x f : ℝ) (hx : 0 < x) (ef : f = x ^ 2 / (2 * (1 + x) * (2 + x))) :
    (2 / x) ^ 2 / (2 * (1 + 2 / x) * (2 + 2 / x)) = 2 * f / x ^ 2 := by
  subst ef
  field_simp
  ring

/-- The leading small-x law x²/4 exceeds the full relative error f by the fraction 3x/2 + x²/2 of f. -/
theorem relative_excess_of_leading_small_ratio_law (x f : ℝ) (hx : 0 < x) (ef : f = x ^ 2 / (2 * (1 + x) * (2 + x))) :
    x ^ 2 / (4 * f) - 1 = 3 * x / 2 + x ^ 2 / 2 := by
  subst ef
  field_simp
  ring

/-- The product (1 − 3x/2)(1 + x)(1 + x/2), which is the ratio of the corrected small-x law to the full error, equals 1 − 7x²/4 − 3x³/4. -/
theorem corrected_small_ratio_law_div_error_expansion (x : ℝ) (hx : 0 < x) :
    (1 - 3 * x / 2) * (1 + x) * (1 + x / 2) = 1 - 7 * x ^ 2 / 4 - 3 * x ^ 3 / 4 := by
  ring

/-- The midpoint error divided by half the separation of the two data levels equals x/(2 + x). -/
theorem error_relative_to_half_level_separation (x f : ℝ) (hx : 0 < x) (hne : 1 - 1 / (1 + x) ≠ 0)
    (ef : f = x ^ 2 / (2 * (1 + x) * (2 + x))) :
    2 * f / (1 - 1 / (1 + x)) = x / (2 + x) := by
  subst ef
  grind

/-- With a dummy cell of capacitance Cb·Cs/(2Cb + Cs), the reference level equals the midpoint of the two data levels, both expressed as fractions of V. -/
theorem reference_eq_midpoint_for_adjusted_dummy (Cs Cb : ℝ) (hCs : 0 < Cs) (hCb : 0 < Cb) :
    Cb / (Cb + Cb * Cs / (2 * Cb + Cs)) = (Cb + Cs / 2) / (Cb + Cs) := by
  field_simp
  ring

end MidpointErrorOfAHalfCapacitance
